import Mathlib

/-!
# Diffusion of SiH₄ in H₂: two algebraic steps for the cross section and wall friction

SiH₄ diffuses in H₂, an ideal classical gas, with a Sutherland potential: hard core σ, attraction −ε(σ/r)⁶. For collision energy E, impact parameter b and small w = ε/E, put s = b/(σ√(1+w)) = sin φ and sσ/r = sin ψ; ps is ψ. To first order, the reduced cross section exceeds its hard-sphere value 1 by 4w times the integral of (sin⁶ψ/cos²ψ)(cos²φ/sin⁴φ) over 0 < ψ < φ < π/2. Integrating the second factor over φ gives cot³ψ/3.

For trace SiH₄ in a tube, gas and wall friction are assumed to add: 1/D_eff = 1/D₁₂ + 1/D_K, with binary diffusivity D₁₂ ∝ 1/p and Knudsen diffusivity D_K. Here pp is the pressure p, ca the pressure-independent product pD₁₂, pk the crossover pressure pD₁₂/D_K, and Deffs the effective diffusivity D_eff. Thus pp/ca is 1/D₁₂ and pk/ca is 1/D_K.
-/

open Real

namespace DiffusionOfSihInHTwo

/-- For ψ > 0 with sin ψ and cos ψ nonzero, the integrand (sin⁶ψ/cos²ψ)·cot³ψ/3 of the first-order correction to the cross section equals sin³ψ·cos ψ/3. -/
theorem cross_section_correction_integrand_simplifies (ps : ℝ) (hps : 0 < ps) (hne : (cos ps) ^ 2 ≠ 0) (hne1 : sin ps ≠ 0) :
    (sin ps) ^ 6 / (cos ps) ^ 2 * (cos ps / sin ps) ^ 3 / 3 = (sin ps) ^ 3 * cos ps / 3 := by
  field_simp

/-- If the effective diffusivity is the reciprocal of 1/D₁₂ + 1/D_K, with pressure p, crossover pressure p_K and pD₁₂ all positive, then it equals D₁₂/(1 + p_K/p). -/
theorem effective_diffusivity_from_additive_gas_and_wall_friction (ca pp pk Deffs : ℝ) (hca : 0 < ca) (hpp : 0 < pp) (hpk : 0 < pk)
    (eDeffs : Deffs = 1 / (pp / ca + pk / ca)) :
    Deffs = ca / pp / (1 + pk / pp) := by
  subst eDeffs
  field_simp

end DiffusionOfSihInHTwo
